import Mathlib

/-!
# Break-even survival of F against F₂ when a silicon film consumes the gas

Fluorine etches a silicon film; a fraction y is delivered as F atoms, the rest as F₂. Both species, dilute and at the film's temperature, diffuse steadily, without reacting, across a stagnant layer of thickness dd, many mean free paths thick. For either species, vv is the mean speed, DA the diffusion coefficient, 3·DA/vv the mean free path, and ss the small loss probability per impact. Depletion and drift divide the undisturbed Maxwellian impact flux by 1+b, where b = ss·vv·dd/(4·DA) − ss/2; ba is b for F, and bb for F₂. With constant yields e (film atoms removed per impact), rr = 2√2·e(F)/e(F₂). The break-even survival, the y at which both species etch equally, is y₀ = 1/(1+rr) in undisturbed gas and y* = 1/(1+rr·(1+bb)/(1+ba)) when the film consumes the gas. The variable t scales ba and bb together.
-/

open Real

namespace BreakEvenSurvivalOfFAgainst

/-- The Damköhler number ss·vv·dd/(4·DA), which describes depletion, divided by the drift term ss/2 equals 3/2 times the layer thickness over the mean free path. -/
theorem depletion_to_drift_ratio (vv dd DA ss : ℝ) (hvv : 0 < vv) (hdd : 0 < dd) (hDA : 0 < DA) (hss : 0 < ss) :
    ss * vv * dd / (4 * DA) / (ss / 2) = 3 * dd / (2 * (3 * DA / vv)) := by
  field_simp
  ring

/-- For positive rr, ba and bb, the relative shift of the break-even survival is y*/y₀ − 1 = (1 − y₀)(ba − bb)/(1 + y₀·ba + (1 − y₀)·bb). -/
theorem relative_shift_of_break_even_survival (rr ba bb : ℝ) (hrr : 0 < rr) (hba : 0 < ba) (hbb : 0 < bb)
    (hne : 1 + ba / (1 + rr) + (1 - 1 / (1 + rr)) * bb ≠ 0) :
    (1 + rr) / (1 + rr * (1 + bb) / (1 + ba)) - 1 = (1 - 1 / (1 + rr)) * (ba - bb) / (1 + ba / (1 + rr) + (1 - 1 / (1 + rr)) * bb) := by
  grind

/-- For positive rr, ba and bb, with ba and bb both multiplied by t, the derivative of the break-even survival y* with respect to t at t = 0 is y₀(1 − y₀)(ba − bb). -/
theorem first_order_shift_of_break_even_survival (rr ba bb : ℝ) (hrr : 0 < rr) (hba : 0 < ba) (hbb : 0 < bb)
    (hne : 1 + rr * (1 + 0 * bb) / (1 + 0 * ba) ≠ 0) (hne1 : 1 + 0 * ba ≠ 0) :
    deriv (fun t ↦ 1 / (1 + rr * (1 + t * bb) / (1 + t * ba))) 0 = 1 / (1 + rr) * (1 - 1 / (1 + rr)) * (ba - bb) := by
  have hder : HasDerivAt (fun t ↦ 1 / (1 + rr * (1 + t * bb) / (1 + t * ba))) _ 0 :=
    (hasDerivAt_const _ 1).fun_div ((((((hasDerivAt_id' _).mul_const bb).const_add 1).const_mul rr).fun_div (((hasDerivAt_id' _).mul_const ba).const_add 1) (by positivity)).const_add 1) (by positivity)
  rw [hder.deriv]
  field_simp
  ring

end BreakEvenSurvivalOfFAgainst
